import Mathlib

/-!
# Second-order exponents of the O(n) model and self-avoiding walks

The O(n) model, an n-component field φ with interaction u₀(φ²)²/4!, is expanded to two loops in 4−ε dimensions; n=0 describes self-avoiding walks. Diagram weights, loop integrals and general-n series are taken as given. At criticality the inverse propagator Γ⁽²⁾(p) scales as p^(2−η), and the coupling's deviation from its fixed point as p^ω. At distance r₀ from criticality, correlation length and susceptibility scale as r₀^(−ν) and r₀^(−γ).

Symbols: ep is ε; lam is the dimensionless bare coupling λ=Nu₀p^(−ε), where Np^(−ε)/ε is the bubble integral at momentum p; cc is c=(n+2)/6; gsT is the fixed-point coupling g* through ε²; etaR and invR are two-loop expressions for η and 1/ν evaluated at gsT; omZ, etaZ, invZ, nuZ and gamZ are the series for ω, η, 1/ν, ν and γ through ε² at n=0.
-/

open Real

namespace SecondOrderExponentsOfTheO

/-- In the channel average of the triangle diagram of the four-point vertex, the weight 3n+10 of one product of Kronecker deltas and the weight n+6 of each of the other two add up to 5n+22, the numerator of the index factor (5n+22)/27. -/
theorem triangle_index_factor_numerator (n : ℝ) (hn : 0 < n) :
    3 * n + 10 + 2 * (n + 6) = 5 * n + 22 := by
  ring

/-- Subtracting from 1 the sunset pole −λ²/(8ε), multiplied by the symmetry factor 1/6 and the index factor (n+2)/3, gives 1 + (n+2)λ²/(144ε). This is the two-loop expression for Γ⁽²⁾(p)/p² with finite parts omitted. -/
theorem sunset_pole_in_field_rescaling_factor (n ep lam : ℝ) (hn : 0 < n) (hep : 0 < ep) (hlam : 0 < lam) :
    1 - 1 / 6 * (n + 2) / 3 * ((-lam ^ 2) * (1 / (8 * ep) + 0)) = 1 + (n + 2) * lam ^ 2 / (144 * ep) := by
  ring

/-- If 1/ν = 2 − η − κ, with η = (n+2)g*²/72 and with κ = cg* − cg*²/2 the contribution of the φ² insertion, then 1/ν = 2 − cg* + 5cg*²/12. -/
theorem inverse_nu_in_terms_of_fixed_point_coupling (n ep cc gsT etaR invR : ℝ) (hn : 0 < n) (hep : 0 < ep) (ecc : cc = (n + 2) / 6)
    (egsT : gsT = 6 * ep / (n + 8) + 18 * (3 * n + 14) * ep ^ 2 / (n + 8) ^ 3)
    (eetaR : etaR = (n + 2) * gsT ^ 2 / 72)
    (einvR : invR = 2 - etaR - (cc * gsT - cc * gsT ^ 2 / 2)) :
    invR = 2 - cc * gsT + 5 * cc * gsT ^ 2 / 12 := by
  subst einvR eetaR egsT ecc
  ring

/-- At n = 0 the second-order series for the correction exponent ω equals ε − 21ε²/32. -/
theorem omega_series_at_n_zero (ep omZ : ℝ) (hep : 0 < ep) (hne : (0 + 8) ^ 2 ≠ 0)
    (eomZ : omZ = ep - 3 * (3 * 0 + 14) * ep ^ 2 / (0 + 8) ^ 2) :
    omZ = ep - 21 * ep ^ 2 / 32 := by
  subst eomZ
  ring

/-- At n = 0 the second-order series for the exponent η equals ε²/64. -/
theorem eta_series_at_n_zero (ep etaZ : ℝ) (hep : 0 < ep) (hne : 2 * (0 + 8) ^ 2 ≠ 0)
    (eetaZ : etaZ = (0 + 2) * ep ^ 2 / (2 * (0 + 8) ^ 2)) :
    etaZ = ep ^ 2 / 64 := by
  subst eetaZ
  ring

/-- At n = 0 the second-order series for 1/ν equals 2 − ε/4 − 11ε²/128. -/
theorem inverse_nu_series_at_n_zero (ep invZ : ℝ) (hep : 0 < ep) (hne : 2 * (0 + 8) ^ 3 ≠ 0)
    (einvZ : invZ = 2 - (0 + 2) * ep / (0 + 8) - (0 + 2) * (13 * 0 + 44) * ep ^ 2 / (2 * (0 + 8) ^ 3)) :
    invZ = 2 - ep / 4 - 11 * ep ^ 2 / 128 := by
  subst einvZ
  ring

/-- At n = 0 the second-order series for the correlation-length exponent ν equals 1/2 + ε/16 + 15ε²/512. -/
theorem nu_series_at_n_zero (ep nuZ : ℝ) (hep : 0 < ep) (hne : 8 * (0 + 8) ^ 3 ≠ 0)
    (enuZ : nuZ = 1 / 2 + (0 + 2) * ep / (4 * (0 + 8)) + (0 + 2) * (0 ^ 2 + 23 * 0 + 60) * ep ^ 2 / (8 * (0 + 8) ^ 3)) :
    nuZ = 1 / 2 + ep / 16 + 15 * ep ^ 2 / 512 := by
  subst enuZ
  ring

/-- At n = 0 the second-order series for the susceptibility exponent γ equals 1 + ε/8 + 13ε²/256. -/
theorem gamma_series_at_n_zero (ep gamZ : ℝ) (hep : 0 < ep) (hne : 4 * (0 + 8) ^ 3 ≠ 0)
    (egamZ : gamZ = 1 + (0 + 2) * ep / (2 * (0 + 8)) + (0 + 2) * (0 ^ 2 + 22 * 0 + 52) * ep ^ 2 / (4 * (0 + 8) ^ 3)) :
    gamZ = 1 + ep / 8 + 13 * ep ^ 2 / 256 := by
  subst egamZ
  ring

end SecondOrderExponentsOfTheO
